import Mathlib

/-!
# Permutation cycles of an ideal Bose gas in an elongated harmonic trap

Noninteracting bosons are described by the canonical ensemble at inverse temperature β, with ground-state energy zero. A permutation cycle of length k has weight Z₁(kβ), the one-particle partition function; s1, s2, s3 denote Z₁(β), Z₁(2β), Z₁(3β). A permutation's weight is the product of its cycle weights, and the N-atom partition function Z_N is the sum of all permutation weights divided by N!.

In an elongated harmonic trap, a = βħω∥ and b = βħω⊥ are the dimensionless axial and transverse level spacings. In the splitting of Z₁(kβ), q = exp(−ka) and v = exp(−kb). In the sum rule, q = exp(−a), and four atoms occupy the lowest transverse band, a ladder of axial levels. There the mean number of atoms in k-cycles is A_k = R_k/(1−q^k), where R_k = Z_(4−k)/Z₄ is the product of 1−q^i for i from 5−k to 4.
-/

open Real

namespace PermutationCyclesOfAnIdealBose

/-- For four bosons, the permutation weights, each multiplied by its number of atoms in cycles of length 1, summed and divided by 4!, equal s1·Z₃, where Z₃ = (s1³ + 3·s1·s2 + 2·s3)/6. -/
theorem atoms_in_one_cycles_for_four_bosons (s1 s2 s3 : ℝ) (hs1 : 0 < s1) (hs2 : 0 < s2) (hs3 : 0 < s3) :
    (4 * s1 ^ 4 + 2 * 6 * s1 ^ 2 * s2 + 8 * s1 * s3) / 24 = s1 * (s1 ^ 3 + 3 * s1 * s2 + 2 * s3) / 6 := by
  ring

/-- For four bosons, the permutation weights, each multiplied by its number of atoms in cycles of length 2, summed and divided by 4!, equal s2·Z₂, where Z₂ = (s1² + s2)/2. -/
theorem atoms_in_two_cycles_for_four_bosons (s1 s2 : ℝ) (hs1 : 0 < s1) (hs2 : 0 < s2) :
    (2 * 6 * s1 ^ 2 * s2 + 4 * 3 * s2 ^ 2) / 24 = s2 * (s1 ^ 2 + s2) / 2 := by
  ring

/-- The trap's one-particle partition function Z₁(kβ) = 1/((1−q)(1−v)²) is the sum of three terms: 1 for the ground state, 1/(1/q − 1) for the excited states of the lowest band, and (1/(1−v)² − 1)/(1−q) for the transversely excited bands. -/
theorem trap_partition_function_splits_into_ground_state_and_bands (q v : ℝ) (hq : 0 < q) (hv : 0 < v) (hne : (1 - q) * (1 - v) ^ 2 ≠ 0)
    (hne1 : 1 / q - 1 ≠ 0) (hne2 : 1 - q ≠ 0) (hne3 : (1 - v) ^ 2 ≠ 0) :
    1 / ((1 - q) * (1 - v) ^ 2) = 1 + 1 / (1 / q - 1) + (1 / (1 - v) ^ 2 - 1) / (1 - q) := by
  field_simp
  ring

/-- For four bosons in the lowest band, the mean numbers A_k = R_k/(1−q^k) of atoms in cycles of lengths k = 1, 2, 3 and 4 add up to 4. -/
theorem cycle_sum_rule_for_four_bosons_in_lowest_band (q : ℝ) (hq : 0 < q) (hne : 1 - q ≠ 0) (hne1 : 1 - q ^ 2 ≠ 0) (hne2 : 1 - q ^ 3 ≠ 0)
    (hne3 : 1 - q ^ 4 ≠ 0) :
    (1 - q ^ 4) / (1 - q) + (1 - q ^ 4) * (1 - q ^ 3) / (1 - q ^ 2) + (1 - q ^ 4) * (1 - q ^ 3) * (1 - q ^ 2) / (1 - q ^ 3) + (1 - q ^ 4) * (1 - q ^ 3) * (1 - q ^ 2) * (1 - q) / (1 - q ^ 4) = 4 := by
  field_simp
  ring

end PermutationCyclesOfAnIdealBose
